import Mathlib

/-!
# Gradient of the Laplace-transformed stress at the blocked ends of a two-segment line

Atoms drift along a line whose two segments meet at x = 0, with x pointing along the drift. The hydrostatic stress σ, positive in tension, is zero at time t = 0 and obeys ∂σ/∂t = ∂/∂x[κ(∂σ/∂x + g)]. Here g is the drift force on an atom divided by the atomic volume, and κ is the stress diffusivity, equal to k1 for x < 0 and k2 for x > 0. The atomic flux is proportional to ∂σ/∂x + g and is blocked at x = −l1 and x = l2, where l1 and l2 are the segment lengths. p is the Laplace variable belonging to t. The functions differentiated are the expressions for the Laplace-transformed stress in the two segments; the long factor before the cosh that contains x is the transformed stress at the junction x = 0.
-/

open Real

namespace GradientOfTheLaplaceTransformedStress

/-- At the blocked left end, x = −l1, the expression for the transformed stress in the left segment has the derivative −g/p with respect to x. -/
theorem transformed_stress_gradient_at_blocked_left_end (k1 k2 g p l1 l2 : ℝ) (hk1 : 0 < k1) (hk2 : 0 < k2) (hg : 0 < g) (hp : 0 < p)
    (hl1 : 0 < l1) (hl2 : 0 < l2) :
    deriv (fun x ↦ (g / (√p) ^ 3 * (k2 * (1 - 1 / cosh (√(p / k2) * l2)) - k1 * (1 - 1 / cosh (√(p / k1) * l1))) / (√k1 * tanh (√(p / k1) * l1) + √k2 * tanh (√(p / k2) * l2)) * cosh (√(p / k1) * (x + l1)) - g / (p * √(p / k1)) * sinh (√(p / k1) * x)) / cosh (√(p / k1) * l1)) (-l1) = (-g) / p := by
  have hder : HasDerivAt (fun x ↦ (g / (√p) ^ 3 * (k2 * (1 - 1 / cosh (√(p / k2) * l2)) - k1 * (1 - 1 / cosh (√(p / k1) * l1))) / (√k1 * tanh (√(p / k1) * l1) + √k2 * tanh (√(p / k2) * l2)) * cosh (√(p / k1) * (x + l1)) - g / (p * √(p / k1)) * sinh (√(p / k1) * x)) / cosh (√(p / k1) * l1)) _ (-l1) :=
    (((((hasDerivAt_id' _).add_const l1).const_mul (√(p / k1))).cosh.const_mul (g / (√p) ^ 3 * (k2 * (1 - 1 / cosh (√(p / k2) * l2)) - k1 * (1 - 1 / cosh (√(p / k1) * l1))) / (√k1 * tanh (√(p / k1) * l1) + √k2 * tanh (√(p / k2) * l2)))).fun_sub (((hasDerivAt_id' _).const_mul (√(p / k1))).sinh.const_mul (g / (p * √(p / k1))))).div_const (cosh (√(p / k1) * l1))
  rw [hder.deriv]
  simp only [Real.sinh_eq, Real.cosh_eq, Real.tanh_eq_sinh_div_cosh]
  field_simp
  ring

/-- At the blocked right end, x = l2, the expression for the transformed stress in the right segment has the derivative −g/p with respect to x. -/
theorem transformed_stress_gradient_at_blocked_right_end (k1 k2 g p l1 l2 : ℝ) (hk1 : 0 < k1) (hk2 : 0 < k2) (hg : 0 < g) (hp : 0 < p)
    (hl1 : 0 < l1) (hl2 : 0 < l2) :
    deriv (fun x ↦ (g / (√p) ^ 3 * (k2 * (1 - 1 / cosh (√(p / k2) * l2)) - k1 * (1 - 1 / cosh (√(p / k1) * l1))) / (√k1 * tanh (√(p / k1) * l1) + √k2 * tanh (√(p / k2) * l2)) * cosh (√(p / k2) * (l2 - x)) - g / (p * √(p / k2)) * sinh (√(p / k2) * x)) / cosh (√(p / k2) * l2)) l2 = (-g) / p := by
  have hder : HasDerivAt (fun x ↦ (g / (√p) ^ 3 * (k2 * (1 - 1 / cosh (√(p / k2) * l2)) - k1 * (1 - 1 / cosh (√(p / k1) * l1))) / (√k1 * tanh (√(p / k1) * l1) + √k2 * tanh (√(p / k2) * l2)) * cosh (√(p / k2) * (l2 - x)) - g / (p * √(p / k2)) * sinh (√(p / k2) * x)) / cosh (√(p / k2) * l2)) _ l2 :=
    (((((hasDerivAt_id' _).const_sub l2).const_mul (√(p / k2))).cosh.const_mul (g / (√p) ^ 3 * (k2 * (1 - 1 / cosh (√(p / k2) * l2)) - k1 * (1 - 1 / cosh (√(p / k1) * l1))) / (√k1 * tanh (√(p / k1) * l1) + √k2 * tanh (√(p / k2) * l2)))).fun_sub (((hasDerivAt_id' _).const_mul (√(p / k2))).sinh.const_mul (g / (p * √(p / k2))))).div_const (cosh (√(p / k2) * l2))
  rw [hder.deriv]
  simp only [Real.sinh_eq, Real.cosh_eq, Real.tanh_eq_sinh_div_cosh]
  field_simp
  ring

end GradientOfTheLaplaceTransformedStress
